import Mathlib

/-!
# Noise temperature of a forward-biased Schottky diode with series resistance

A Schottky diode carries a steady forward current Id at barrier voltage V. Electrons cross the barrier, at temperature T1, by thermionic emission in two independent Poisson streams. An ohmic series resistance R1 adds thermal noise at its electron temperature, which is T2 or, where it rises with current, T2 + b·x with slope b. q1 is the elementary charge, k1 Boltzmann's constant and n1 the ideality factor. Fs and Gs are the current magnitudes from semiconductor to metal and from metal to semiconductor, both equal to J0 at V = 0, and ws = exp(−q1·V/(k1·T1)) is the ratio Gs/Fs. rs1 = n1·k1·T1/(q1·Id) is the small-signal barrier resistance for q1·V ≫ k1·T1, and x = R1/rs1. S1 is the diode's voltage noise density, r1 its total small-signal resistance and RL a noiseless load resistance.
-/

open Real

namespace NoiseTemperatureOfAForwardBiased

/-- The derivative of the net barrier current with respect to voltage is q1/(k1·T1) times the sum of the two stream currents, weighted by 1/n1 for Fs and 1 − 1/n1 for Gs. -/
theorem barrier_conductance_from_two_streams (V q1 J0 n1 T1 k1 Fs Gs : ℝ) (hV : 0 < V) (hq1 : 0 < q1) (hJ0 : 0 < J0) (hn1 : 0 < n1)
    (hT1 : 0 < T1) (hk1 : 0 < k1) (eFs : Fs = J0 * exp (q1 * V / (n1 * k1 * T1)))
    (eGs : Gs = J0 * exp ((-(1 - 1 / n1)) * q1 * V / (k1 * T1))) :
    deriv (fun V ↦ J0 * exp (q1 * V / (n1 * k1 * T1)) - J0 * exp ((-(1 - 1 / n1)) * q1 * V / (k1 * T1))) V = q1 / (k1 * T1) * (Fs / n1 + (1 - 1 / n1) * Gs) := by
  subst eGs eFs
  have hder : HasDerivAt (fun V ↦ J0 * exp (q1 * V / (n1 * k1 * T1)) - J0 * exp ((-(1 - 1 / n1)) * q1 * V / (k1 * T1))) _ V :=
    ((((hasDerivAt_id' _).const_mul q1).div_const (n1 * k1 * T1)).exp.const_mul J0).fun_sub ((((hasDerivAt_id' _).const_mul ((-(1 - 1 / n1)) * q1)).div_const (k1 * T1)).exp.const_mul J0)
  rw [hder.deriv]
  ring

/-- The relative deviation of the barrier noise temperature from its forward limit n1·T1/2 equals (2 − n1)·ws/(1 + (n1 − 1)·ws). -/
theorem barrier_noise_temperature_relative_deviation (V q1 n1 T1 k1 ws : ℝ) (hV : 0 < V) (hq1 : 0 < q1) (hn1 : 0 < n1) (hT1 : 0 < T1)
    (hk1 : 0 < k1) (hne : 1 + (n1 - 1) * ws ≠ 0) (ews : ws = exp ((-q1) * V / (k1 * T1))) :
    (1 + ws) / (1 + (n1 - 1) * ws) - 1 = (2 - n1) * ws / (1 + (n1 - 1) * ws) := by
  subst ews
  grind

/-- The derivative of the noise power per unit bandwidth in the load with respect to the load resistance is S1·(r1 − RL)/(r1 + RL)³. -/
theorem deriv_load_power_wrt_load_resistance (S1 r1 RL : ℝ) (hS1 : 0 < S1) (hr1 : 0 < r1) (hRL : 0 < RL) :
    deriv (fun RL ↦ S1 * RL / (r1 + RL) ^ 2) RL = S1 * (r1 - RL) / (r1 + RL) ^ 3 := by
  have hder : HasDerivAt (fun RL ↦ S1 * RL / (r1 + RL) ^ 2) _ RL :=
    ((hasDerivAt_id' _).const_mul S1).fun_div (((hasDerivAt_id' _).const_add r1).fun_pow 2) (by positivity)
  rw [hder.deriv]
  field_simp
  ring

/-- With barrier shot noise and series thermal noise added, the voltage noise density divided by 4·k1 times the total resistance is the average of n1·T1/2 and T2, weighted by the barrier and series resistances. -/
theorem diode_noise_temperature_eq_weighted_average (q1 Id R1 T2 n1 T1 k1 rs1 : ℝ) (hq1 : 0 < q1) (hId : 0 < Id) (hR1 : 0 < R1)
    (hT2 : 0 < T2) (hn1 : 0 < n1) (hT1 : 0 < T1) (hk1 : 0 < k1)
    (ers1 : rs1 = n1 * k1 * T1 / (q1 * Id)) :
    (2 * q1 * Id * rs1 ^ 2 + 4 * k1 * T2 * R1) / (4 * k1 * (rs1 + R1)) = (n1 * T1 / 2 * rs1 + T2 * R1) / (rs1 + R1) := by
  subst ers1
  field_simp
  ring

/-- At constant series temperature T2, the derivative of the diode noise temperature with respect to the resistance ratio x is (T2 − n1·T1/2)/(1 + x)². -/
theorem deriv_noise_temperature_constant_series_temperature (T2 x n1 T1 : ℝ) (hT2 : 0 < T2) (hx : 0 < x) (hn1 : 0 < n1) (hT1 : 0 < T1) :
    deriv (fun x ↦ (n1 * T1 / 2 + x * T2) / (1 + x)) x = (T2 - n1 * T1 / 2) / (1 + x) ^ 2 := by
  have hder : HasDerivAt (fun x ↦ (n1 * T1 / 2 + x * T2) / (1 + x)) _ x :=
    (((hasDerivAt_id' _).mul_const T2).const_add (n1 * T1 / 2)).fun_div ((hasDerivAt_id' _).const_add 1) (by positivity)
  rw [hder.deriv]
  ring

/-- If the series temperature is T2 + b·x, the derivative of the diode noise temperature with respect to x is the constant-temperature expression taken at T2 + b·x, plus x·b/(1 + x). -/
theorem deriv_noise_temperature_linear_series_temperature (T2 x b n1 T1 : ℝ) (hT2 : 0 < T2) (hx : 0 < x) (hb : 0 < b) (hn1 : 0 < n1) (hT1 : 0 < T1) :
    deriv (fun x ↦ (n1 * T1 / 2 + x * (T2 + b * x)) / (1 + x)) x = (T2 + b * x - n1 * T1 / 2) / (1 + x) ^ 2 + x * b / (1 + x) := by
  have hder : HasDerivAt (fun x ↦ (n1 * T1 / 2 + x * (T2 + b * x)) / (1 + x)) _ x :=
    (((hasDerivAt_id' _).fun_mul (((hasDerivAt_id' _).const_mul b).const_add T2)).const_add (n1 * T1 / 2)).fun_div ((hasDerivAt_id' _).const_add 1) (by positivity)
  rw [hder.deriv]
  field_simp
  ring

end NoiseTemperatureOfAForwardBiased
